import Mathlib

/-!
# Off-axis maximum of the longitudinal piezoelectric coefficient

In a crystal of point group C₄ᵥ, C₆ᵥ or C∞ᵥ with linear piezoelectric response, the elongation along a direction per unit field along it is d₃₃* = cos θ [(d₁₅ + d₃₁) sin² θ + d₃₃ cos² θ]. Here θ is the angle from the polar axis, d₃₃ > 0, and d₁₅ refers to engineering shear strain.

The symbols are u = cos θ, b = d₁₅ + d₃₁, q = d₃₃ and w = d₁₅ + d₃₁ − d₃₃, so that d₃₃* = b u − (b − q) u³. For w > 0, ums is the positive stationary point of this cubic; it is the cosine of the angle of the maximum if w > q/2.

For negative d₁₅ + d₃₁, t = −(d₁₅ + d₃₁)/d₃₃. The cubic then has a maximum at negative u, which is higher than d₃₃ exactly when 4t³ − 27t − 27 > 0.
-/

open Real

namespace OffAxisMaximumOfTheLongitudinal

/-- The derivative of d₃₃* = b u − (b − q) u³ with respect to u = cos θ is b(1 − 3u²) + 3q u², for positive b, q and u. -/
theorem deriv_longitudinal_coefficient_wrt_cos_angle (b q u : ℝ) (hb : 0 < b) (hq : 0 < q) (hu : 0 < u) :
    deriv (fun u ↦ b * u - (b - q) * u ^ 3) u = b * (1 - 3 * u ^ 2) + 3 * q * u ^ 2 := by
  have hder : HasDerivAt (fun u ↦ b * u - (b - q) * u ^ 3) _ u :=
    ((hasDerivAt_id' _).const_mul b).fun_sub (((hasDerivAt_id' _).fun_pow 3).const_mul (b - q))
  rw [hder.deriv]
  ring

/-- At u = ums = √((q + w)/(3w)), the cubic for d₃₃* has the value 2(q + w) ums/3, that is, two thirds of d₁₅ + d₃₁ times ums. -/
theorem longitudinal_coefficient_at_stationary_point (q w ums : ℝ) (hq : 0 < q) (hw : 0 < w) (eums : ums = √((q + w) / (3 * w))) :
    (q + w) * ums - w * ums ^ 3 = 2 * (q + w) * ums / 3 := by
  subst eums
  grind

/-- The polynomial 4t³ − 27t − 27 in the ratio t = −(d₁₅ + d₃₁)/d₃₃ factors as (t − 3)(2t + 3)². -/
theorem off_axis_height_polynomial_factorization (t : ℝ) (ht : 0 < t) :
    4 * t ^ 3 - 27 * t - 27 = (t - 3) * (2 * t + 3) ^ 2 := by
  ring

end OffAxisMaximumOfTheLongitudinal
